import Mathlib

/-!
# Random scission of suppressor chains in a bleed-and-feed bath

A well-mixed bath is fed and bled at dilution rate d (flow/volume). Feed chains have length L and concentration n₀. A chain of length x is cut at rate kx at a uniformly random point, without recombination. In steady state, chains of length at least x have concentration G(x) = n₀d(d+kL)/(d+kx)², taken as given; fragments have density n = −G′. Put ℓ = d/k and y = L/ℓ. Chains shorter than a threshold qL are inactive as plating suppressors; their mass fraction, also taken as given, is W = s(s+q)/(1+s)², where s = yq is the threshold divided by ℓ. The variable x is a chain length, except in the derivative of W, where it stands for s, and in the discrete-bond count, where it is the length of one repeat unit, each link breaking at rate kx.
-/

open Real

namespace RandomScissionOfSuppressorChainsIn

/-- Minus the derivative of G(x)/n₀ = d(d+kL)/(d+kx)² with respect to the chain length x equals 2kd(d+kL)/(d+kx)³, the fragment density n(x)/n₀. -/
theorem fragment_density_from_cumulative_count (d k L x : ℝ) (hd : 0 < d) (hk : 0 < k) (hL : 0 < L) (hx : 0 < x) :
    -deriv (fun x ↦ d * (d + k * L) / (d + k * x) ^ 2) x = 2 * k * d * (d + k * L) / (d + k * x) ^ 3 := by
  have hder : HasDerivAt (fun x ↦ d * (d + k * L) / (d + k * x) ^ 2) _ x :=
    (hasDerivAt_const _ (d * (d + k * L))).fun_div ((((hasDerivAt_id' _).const_mul k).const_add d).fun_pow 2) (by positivity)
  rw [hder.deriv]
  field_simp
  ring

/-- The fragment density per unit of fed length, n(x)/(n₀L), equals (2/ℓ²)(1 + ℓ/L)/(1 + x/ℓ)³, where ℓ = d/k. -/
theorem fragment_density_per_fed_length_scaled_form (d k L x : ℝ) (hd : 0 < d) (hk : 0 < k) (hL : 0 < L) (hx : 0 < x) :
    2 * k * d * (d + k * L) / (d + k * x) ^ 3 / L = 2 * (k / d) ^ 2 * (1 + d / (k * L)) / (1 + k * x / d) ^ 3 := by
  field_simp
  ring

/-- With s = yq, the inactive mass fraction s(s+q)/(1+s)² equals s²(1 + 1/y)/(1+s)². -/
theorem inactive_mass_fraction_factored_form (y q : ℝ) (hy : 0 < y) (hq : 0 < q) :
    y * q * (y * q + q) / (1 + y * q) ^ 2 = (y * q) ^ 2 * (1 + 1 / y) / (1 + y * q) ^ 2 := by
  field_simp

/-- At a fixed ratio q of threshold to feed length, the derivative of the inactive mass fraction x(x+q)/(1+x)² with respect to x, here the threshold divided by ℓ, is (q + (2−q)x)/(1+x)³. -/
theorem inactive_mass_fraction_deriv_scaled_threshold (x q : ℝ) (hx : 0 < x) (hq : 0 < q) :
    deriv (fun x ↦ x * (x + q) / (1 + x) ^ 2) x = (q + (2 - q) * x) / (1 + x) ^ 3 := by
  have hder : HasDerivAt (fun x ↦ x * (x + q) / (1 + x) ^ 2) _ x :=
    ((hasDerivAt_id' _).fun_mul ((hasDerivAt_id' _).add_const q)).fun_div (((hasDerivAt_id' _).const_add 1).fun_pow 2) (by positivity)
  rw [hder.deriv]
  field_simp
  ring

/-- For a chain of repeat units of length x, whose L/x − 1 links each break before being bled with probability kx/(d+kx), the mean number of pieces, 1 + (L/x − 1)kx/(d+kx), simplifies to (d+kL)/(d+kx). -/
theorem mean_pieces_per_fed_chain_discrete_bonds (d k L x : ℝ) (hd : 0 < d) (hk : 0 < k) (hL : 0 < L) (hx : 0 < x) :
    1 + (L / x - 1) * k * x / (d + k * x) = (d + k * L) / (d + k * x) := by
  field_simp
  ring

end RandomScissionOfSuppressorChainsIn
